import Mathlib

/-!
# Potential and current perturbations at a rippled anode

A metal anode with surface ripple a·cos(kx) dissolves facing a flat cathode. Here a is the ripple amplitude, k its wavenumber and x the position along the surface. The coordinate y runs from the mean anode surface, y = 0, to the cathode, y = L. The electrolyte has uniform conductivity s, the metal has a uniform potential, and the electrolyte potential is zero at the cathode. The mean current density is i0, positive from anode to cathode, and Rs is the differential area resistance of the anode interface at i0. To first order in a, the ripple changes the electrolyte potential by φ₁ = a·Bh·cos(kx)·sinh(k(L − y))/sinh(kL), with G = k/tanh(kL) and Bh = i0/(s(1 + s·Rs·G)). Thus Bh is the amplitude of φ₁ at y = 0 divided by a.
-/

open Real

namespace PotentialAndCurrentPerturbationsAtA

/-- The potential perturbation φ₁ is zero at the cathode, y = L. -/
theorem potential_perturbation_vanishes_at_cathode (x k L s Rs i0 a : ℝ) (hk : 0 < k) (hL : 0 < L) (hs : 0 < s) (hRs : 0 < Rs)
    (hi0 : 0 < i0) (ha : 0 < a) :
    a * (i0 / (s * (1 + s * Rs * (k / tanh (k * L))))) * cos (k * x) * sinh (k * (L - L)) / sinh (k * L) = 0 := by
  norm_num

/-- The perturbation of the current density in the y-direction, −s ∂φ₁/∂y, equals s·G·a·Bh·cos(kx) at the mean anode surface, y = 0. -/
theorem current_density_perturbation_at_mean_anode_surface (x k L s Rs i0 a G Bh : ℝ) (hk : 0 < k) (hL : 0 < L) (hs : 0 < s) (hRs : 0 < Rs)
    (hi0 : 0 < i0) (ha : 0 < a) (eG : G = k / tanh (k * L))
    (eBh : Bh = i0 / (s * (1 + s * Rs * G))) :
    (-s) * deriv (fun y ↦ a * (i0 / (s * (1 + s * Rs * (k / tanh (k * L))))) * cos (k * x) * sinh (k * (L - y)) / sinh (k * L)) 0 = s * G * a * Bh * cos (k * x) := by
  subst eBh eG
  have hder : HasDerivAt (fun y ↦ a * (i0 / (s * (1 + s * Rs * (k / tanh (k * L))))) * cos (k * x) * sinh (k * (L - y)) / sinh (k * L)) _ 0 :=
    ((((hasDerivAt_id' _).const_sub L).const_mul k).sinh.const_mul (a * (i0 / (s * (1 + s * Rs * (k / tanh (k * L))))) * cos (k * x))).div_const (sinh (k * L))
  rw [hder.deriv]
  simp only [Real.sinh_eq, Real.cosh_eq, Real.tanh_eq_sinh_div_cosh]
  field_simp
  ring

end PotentialAndCurrentPerturbationsAtA
